import Mathlib

/-!
# Longitudinal modes of waisted and tapered free rods: calculus identities

A rod of length L with free ends vibrates longitudinally, with plane sections, uniaxial linear stress and no lateral inertia. Let z be the axial position, x = πz/L, a prime d/dx, and r the radius divided by a reference radius R₀. A displacement mode u obeys (r²u′)′+Er²u=0, where E is the squared dimensionless frequency. Setting ψ=ru and a=r′/r gives the Schrödinger equation −ψ″+(a′+a²)ψ=Eψ. Its Darboux partner has potential a²−a′, and −χ′−aχ maps partner solutions χ back to solutions ψ.

For the waisted rod, r is r1 = exp(s·cos 2x), with modulation amplitude s, and a is a1. For the tapered rod of radius R₀/(1+βz/L), b = β/π, r is r2 = 1/(1+bx), a is a2, and un is the unnormalised displacement with mode number n. The theorems take x, s, b and n as positive reals.
-/

open Real

namespace LongitudinalModesOfWaistedAndTapered

/-- For the waisted profile r1 = exp(s·cos 2x), the logarithmic derivative of the radius is a1 = −2s·sin 2x. -/
theorem waisted_rod_log_derivative_of_radius (x s r1 a1 : ℝ) (hx : 0 < x) (hs : 0 < s) (er1 : r1 = exp (s * cos (2 * x)))
    (ea1 : a1 = deriv (fun x ↦ exp (s * cos (2 * x))) x / r1) :
    a1 = (-2) * s * sin (2 * x) := by
  subst ea1 er1
  have hder : HasDerivAt (fun x ↦ exp (s * cos (2 * x))) _ x :=
    (((hasDerivAt_id' _).const_mul 2).cos.const_mul s).exp
  rw [hder.deriv]
  field_simp

/-- For the tapered profile r2 = 1/(1+bx), the logarithmic derivative of the radius is a2 = −b/(1+bx). -/
theorem tapered_rod_log_derivative_of_radius (x b r2 a2 : ℝ) (hx : 0 < x) (hb : 0 < b) (er2 : r2 = 1 / (1 + b * x))
    (ea2 : a2 = deriv (fun x ↦ 1 / (1 + b * x)) x / r2) :
    a2 = (-b) / (1 + b * x) := by
  subst ea2 er2
  have hder : HasDerivAt (fun x ↦ 1 / (1 + b * x)) _ x :=
    (hasDerivAt_const _ 1).fun_div (((hasDerivAt_id' _).const_mul b).const_add 1) (by positivity)
  rw [hder.deriv]
  field_simp
  ring

/-- The displacement (1+bx)·cos nx − (b/n)·sin nx of the tapered rod has the x-derivative −n(1+bx)·sin nx. -/
theorem tapered_rod_displacement_derivative (x b n : ℝ) (hx : 0 < x) (hb : 0 < b) (hn : 0 < n) :
    deriv (fun x ↦ (1 + b * x) * cos (n * x) - b * sin (n * x) / n) x = (-n) * (1 + b * x) * sin (n * x) := by
  have hder : HasDerivAt (fun x ↦ (1 + b * x) * cos (n * x) - b * sin (n * x) / n) _ x :=
    ((((hasDerivAt_id' _).const_mul b).const_add 1).fun_mul ((hasDerivAt_id' _).const_mul n).cos).fun_sub ((((hasDerivAt_id' _).const_mul n).sin.const_mul b).div_const n)
  rw [hder.deriv]
  field_simp
  ring

/-- For the tapered rod, applying −d/dx − a2 to sin nx and dividing by the dimensionless radius r2 gives −n times the displacement un = (1+bx)·cos nx − (b/n)·sin nx. -/
theorem tapered_rod_darboux_map_of_sine_gives_displacement (x b n r2 a2 un : ℝ) (hx : 0 < x) (hb : 0 < b) (hn : 0 < n) (er2 : r2 = 1 / (1 + b * x))
    (ea2 : a2 = deriv (fun x ↦ 1 / (1 + b * x)) x / r2)
    (eun : un = (1 + b * x) * cos (n * x) - b * sin (n * x) / n) :
    ((-deriv (fun x ↦ sin (n * x)) x) - a2 * sin (n * x)) / r2 = (-n) * un := by
  subst eun ea2 er2
  have hder1 : HasDerivAt (fun x ↦ sin (n * x)) _ x :=
    ((hasDerivAt_id' _).const_mul n).sin
  have hder2 : HasDerivAt (fun x ↦ 1 / (1 + b * x)) _ x :=
    (hasDerivAt_const _ 1).fun_div (((hasDerivAt_id' _).const_mul b).const_add 1) (by positivity)
  rw [hder1.deriv, hder2.deriv]
  field_simp
  ring

/-- For n² ≠ 1, the function (cos x·sin nx − n·sin x·cos nx)/(n² − 1) has the x-derivative sin x·sin nx. For integer n, this is the product of the first and n-th Dirichlet modes of the zero potential on [0, π]. -/
theorem antiderivative_of_product_of_dirichlet_sines (x n : ℝ) (hx : 0 < x) (hn : 0 < n) (hne : n ^ 2 - 1 ≠ 0) :
    deriv (fun x ↦ (cos x * sin (n * x) - n * sin x * cos (n * x)) / (n ^ 2 - 1)) x = sin x * sin (n * x) := by
  have hder : HasDerivAt (fun x ↦ (cos x * sin (n * x) - n * sin x * cos (n * x)) / (n ^ 2 - 1)) _ x :=
    (((hasDerivAt_id' _).cos.fun_mul ((hasDerivAt_id' _).const_mul n).sin).fun_sub (((hasDerivAt_id' _).sin.const_mul n).fun_mul ((hasDerivAt_id' _).const_mul n).cos)).div_const (n ^ 2 - 1)
  rw [hder.deriv]
  field_simp
  ring

end LongitudinalModesOfWaistedAndTapered
